import Mathlib

/-!
# Derivatives for the static kink equation of a chiral spin chain

Classical spins on a chain with lattice spacing a, exchange coupling J and Dzyaloshinskii–Moriya coupling G lie in a plane that contains the applied field. Their angle to the field is φ(u), where u is the position along the chain in units of the kink length d. With x = a/d, y = G/J and primes for derivatives with respect to u, the static profile equation with its first lattice corrections is taken as

φ″ + y x φ′φ″ + x² (φ⁗/12 − φ′²φ″/2) = sin φ.

Without the corrections it has the kink φ = 4 arctan(eᵘ), with slope φ′ = 2/cosh u; k2 is the second derivative φ″ of this kink. The symbols p1, p2 and p4 are the first, second and fourth derivatives of a different function, the sample profile φ = sin u, which is not a kink.
-/

open Real

namespace DerivativesForTheStaticKinkEquation

/-- The slope 2/cosh u of the uncorrected kink has the derivative −2 sinh u / cosh² u with respect to u. -/
theorem deriv_of_kink_slope (u k2 : ℝ) (ek2 : k2 = (-2) * sinh u / (cosh u) ^ 2) :
    deriv (fun u ↦ 2 / cosh u) u = k2 := by
  subst ek2
  have hder : HasDerivAt (fun u ↦ 2 / cosh u) _ u :=
    (hasDerivAt_const _ 2).fun_div (hasDerivAt_id' _).cosh (by positivity)
  rw [hder.deriv]
  ring

/-- For the sample profile φ = sin u, the derivative of φ′²/2 + y x φ′³/3 + x² [(φ′φ‴ − φ″²/2)/12 − φ′⁴/8] with respect to u equals φ′ times the left-hand side of the profile equation. -/
theorem deriv_eq_slope_mul_left_side_for_sine_profile (u x y p1 p2 p4 : ℝ) (hx : 0 < x) (hy : 0 < y) (ep1 : p1 = cos u) (ep2 : p2 = -sin u)
    (ep4 : p4 = sin u) :
    deriv (fun u ↦ (cos u) ^ 2 / 2 + y * x * (cos u) ^ 3 / 3 + x ^ 2 * ((cos u * (-cos u) - (-sin u) ^ 2 / 2) / 12 - (cos u) ^ 4 / 8)) u = p1 * (p2 + y * x * p1 * p2 + x ^ 2 * (p4 / 12 - p1 ^ 2 * p2 / 2)) := by
  subst ep4 ep2 ep1
  have hder : HasDerivAt (fun u ↦ (cos u) ^ 2 / 2 + y * x * (cos u) ^ 3 / 3 + x ^ 2 * ((cos u * (-cos u) - (-sin u) ^ 2 / 2) / 12 - (cos u) ^ 4 / 8)) _ u :=
    ((((hasDerivAt_id' _).cos.fun_pow 2).div_const 2).fun_add ((((hasDerivAt_id' _).cos.fun_pow 3).const_mul (y * x)).div_const 3)).fun_add ((((((hasDerivAt_id' _).cos.fun_mul (hasDerivAt_id' _).cos.fun_neg).fun_sub (((hasDerivAt_id' _).sin.fun_neg.fun_pow 2).div_const 2)).div_const 12).fun_sub (((hasDerivAt_id' _).cos.fun_pow 4).div_const 8)).const_mul (x ^ 2))
  rw [hder.deriv]
  ring

end DerivativesForTheStaticKinkEquation
